import Mathlib

/-!
# Energy losses open to one loss pole with quadratic dispersion

An electron of free mass m and kinetic energy E, measured from the bottom of its parabolic band, scatters inelastically in a homogeneous, isotropic solid. A pole of the optical loss function at energy w is assumed to move, at wave number q, to the energy loss W = w + Q, where Q = ħ²q²/(2m) is the recoil energy. Energy conservation requires W ≤ 2√(EQ) − Q. For w ≤ E/2 this confines Q between Q₋ = E(1 − s)²/4 and Q₊ = E(1 + s)²/4, where s = √(1 − 2w/E), so that w = E(1 − s²)/2. The theorems take these expressions as given and are algebraic identities in s, with all energies in units of E. Their hypothesis s > 0 corresponds to w < E/2.
-/

open Real

namespace EnergyLossesOpenToOneLoss

/-- In units of E, the largest recoil energy (1 + s)²/4 and the pole energy (1 − s²)/2 add up to the largest energy loss, (1 + s)(3 − s)/4. -/
theorem largest_energy_loss_factorization (s : ℝ) (hs : 0 < s) :
    (1 + s) ^ 2 / 4 + (1 - s ^ 2) / 2 = (1 + s) * (3 - s) / 4 := by
  ring

/-- In units of E, the smallest recoil energy (1 − s)²/4 and the pole energy (1 − s²)/2 add up to the smallest energy loss, (1 − s)(3 + s)/4. -/
theorem smallest_energy_loss_factorization (s : ℝ) (hs : 0 < s) :
    (1 - s) ^ 2 / 4 + (1 - s ^ 2) / 2 = (1 - s) * (3 + s) / 4 := by
  ring

/-- In units of E, the energy that the electron keeps after the largest loss (1 + s)(3 − s)/4 equals (1 − s)²/4. -/
theorem energy_remaining_after_largest_loss (s : ℝ) (hs : 0 < s) :
    1 - (1 + s) * (3 - s) / 4 = (1 - s) ^ 2 / 4 := by
  ring

end EnergyLossesOpenToOneLoss
